import Mathlib

/-!
# Parity sectors of a rigid linear rotor: algebraic identities for eigenvalues and an overlap

On the unit sphere (s₁, s₂, s₃), take H = J² + Σ gᵢ/sᵢ², with J the angular momentum, gᵢ = aᵢ² − 1/4 and aᵢ > −1. The cases aᵢ = ±1/2 are the parity sectors of a rigid linear rotor such as N₂. The operator L₁₂ = J₃² + (s₁² + s₂²)(g₁/s₁² + g₂/s₂²) and its cyclic shift L₂₃ are integrals of motion.

The symbols b1, b2, b3 stand for bᵢ = aᵢ + 1 > 0, with S = b1 + b2 + b3, u = b1 + b2 and v = b2 + b3. NN is the level index N of H; jj numbers the eigenvalues of L₁₂ within a level. K02 is the squared overlap, in the three-state level N = 2, of the lowest L₁₂ eigenstate with the highest L₂₃ eigenstate. The eigenvalue and overlap formulas are taken as given.
-/

open Real

namespace ParitySectorsOfARigidLinear

/-- For positive NN, the energy expression (2·NN + S − 1)² − 1/4 equals ℓ(ℓ + 1) with ℓ = 2·NN + S − 3/2. -/
theorem energy_expression_eq_ell_mul_ell_add_one (b1 b2 b3 NN S : ℝ) (hb1 : 0 < b1) (hb2 : 0 < b2) (hb3 : 0 < b3) (hNN : 0 < NN)
    (eS : S = b1 + b2 + b3) :
    (2 * NN + S - 1) ^ 2 - 1 / 4 = (2 * NN + S - 3 / 2) * (2 * NN + S - 1 / 2) := by
  subst eS
  ring

/-- If the squared overlap is K02 = b2(b2 + 1)(S + 1)(S + 2) / [u(u + 1)(v + 1)(v + 2)], then y = b2(S + 1) satisfies the quadratic equation y(y + u + v + 2) = K02·u(u + 1)(v + 1)(v + 2). -/
theorem overlap_formula_implies_quadratic (b1 b2 b3 S u v K02 : ℝ) (hb1 : 0 < b1) (hb2 : 0 < b2) (hb3 : 0 < b3)
    (eS : S = b1 + b2 + b3) (eu : u = b1 + b2) (ev : v = b2 + b3)
    (eK02 : K02 = b2 * (b2 + 1) * (S + 1) * (S + 2) / (u * (u + 1) * (v + 1) * (v + 2))) :
    b2 * (S + 1) * (b2 * (S + 1) + u + v + 2) = K02 * u * (u + 1) * (v + 1) * (v + 2) := by
  subst eK02 ev eu eS
  field_simp
  ring

end ParitySectorsOfARigidLinear
